import Mathlib

/-!
# One-loop running of the QED coupling and of electron bilinears

In QED with the electron as the only charged particle, the coupling α depends on the renormalisation scale μ. Two one-loop results are premises: the beta function dα/d ln μ = 2α²/(3π), and the anomalous dimension ηₙ = d ln Oₙ/d ln μ = (α/(2π))·((n − 2)² − 1) of the renormalised bilinear Oₙ = ψ̄Γₙψ. Here ψ is the electron field and Γₙ is the antisymmetrised product of n Dirac matrices; n = 0, 1, 2, 3, 4 gives the scalar, vector, tensor, axial vector and pseudoscalar. The variable n is treated as a real number.

In the first theorem, al is the coupling α(μ₁) at a starting scale μ₁, and tl is the logarithm ln(μ₂/μ₁), where μ₂ is a higher scale. In the second, al is the coupling α(μ) at the scale considered.
-/

open Real

namespace OneLoopRunningOfTheQed

/-- For positive al and tl and a nonzero denominator, the running coupling α = al/(1 − 2·al·tl/(3π)) has derivative 2α²/(3π) with respect to tl, which is the one-loop beta function. -/
theorem running_coupling_solves_one_loop_equation (al tl : ℝ) (hal : 0 < al) (htl : 0 < tl) (hne : 1 - 2 * al * tl / (3 * π) ≠ 0) :
    deriv (fun tl ↦ al / (1 - 2 * al * tl / (3 * π))) tl = 2 * (al / (1 - 2 * al * tl / (3 * π))) ^ 2 / (3 * π) := by
  have hder : HasDerivAt (fun tl ↦ al / (1 - 2 * al * tl / (3 * π))) _ tl :=
    (hasDerivAt_const _ al).fun_div ((((hasDerivAt_id' _).const_mul (2 * al)).div_const (3 * π)).const_sub 1) hne
  rw [hder.deriv]
  field_simp
  ring

/-- For a positive coupling al, the product al·ηₙ divided by the one-loop beta function 2·al²/(3π) equals (3/4)·((n − 2)² − 1), independently of the coupling. -/
theorem coupling_times_anomalous_dimension_over_beta_function (al n : ℝ) (hal : 0 < al) :
    al * (al / (2 * π)) * ((n - 2) ^ 2 - 1) / (2 * al ^ 2 / (3 * π)) = 3 / 4 * ((n - 2) ^ 2 - 1) := by
  field_simp
  ring

end OneLoopRunningOfTheQed
